import Mathlib

/-!
# Boundary values of the excess hole density in a finite n layer

In a forward-biased 4H-SiC p⁺n diode, holes enter the neutral part of the n layer at the depletion edge and diffuse towards an ohmic contact, where their excess density is zero. The premises are a steady state, low injection, uniform hole diffusivity and lifetime, and no hole drift in the neutral layer. At distance x from the depletion edge, the excess hole density is then p · sinh((w − x)/l) / sinh(w/l). Here w is the width of the neutral layer from the depletion edge to the contact, l is the hole diffusion length (the square root of diffusivity times lifetime), and p is the excess hole density at the depletion edge. All three are positive.
-/

open Real

namespace BoundaryValuesOfTheExcessHole

/-- At the depletion edge, x = 0, the formula for the excess hole density gives the value p. -/
theorem excess_hole_density_at_depletion_edge (w l p : ℝ) (hw : 0 < w) (hl : 0 < l) (hp : 0 < p) :
    p * sinh ((w - 0) / l) / sinh (w / l) = p := by
  field_simp
  ring

/-- At the ohmic contact, x = w, the formula for the excess hole density gives zero. -/
theorem excess_hole_density_at_contact_eq_zero (w l p : ℝ) (hw : 0 < w) (hl : 0 < l) (hp : 0 < p) :
    p * sinh ((w - w) / l) / sinh (w / l) = 0 := by
  norm_num

end BoundaryValuesOfTheExcessHole
